import Mathlib

/-!
# Coarsening of compound precipitates in tin

Spherical compound precipitates coarsen in a dilute ideal solution of the solute in tin. Diffusion fields are steady and do not overlap, interfaces are in local equilibrium, and all atoms occupy the same volume. A precipitate has radius a; rho is the distance from its centre. The atomic fraction of solute in the matrix is xr at the precipitate surface, xb far away and xs at equilibrium with a flat interface; in the precipitate it is ps. gs is the interface energy per area, vs the volume per mole of atoms, ds the solute diffusivity, Rs the gas constant, Ts the temperature, ls the capillary length and rc the critical radius, where growth is zero. With B = 2·gs·vs·ds·xs/(Rs·Ts·ps²) and time t, z = a/rc and w = (rc³/B)·dz/dt, taken at (rc²/B)·drc/dt = 4/27.
-/

open Real

namespace CoarseningOfCompoundPrecipitatesInTin

/-- The solute profile xb − (xb − xr)·a/rho around a precipitate has the gradient (xb − xr)/a with respect to rho at the surface rho = a. -/
theorem solute_gradient_at_precipitate_surface (a xb xr : ℝ) (ha : 0 < a) (hxb : 0 < xb) (hxr : 0 < xr) :
    deriv (fun rho ↦ xb - (xb - xr) * a / rho) a = (xb - xr) / a := by
  have hder : HasDerivAt (fun rho ↦ xb - (xb - xr) * a / rho) _ a :=
    ((hasDerivAt_const _ ((xb - xr) * a)).fun_div (hasDerivAt_id' _) (by positivity)).const_sub xb
  rw [hder.deriv]
  field_simp
  ring

/-- With the solute fractions xs·(1 + ls/rc) far away and xs·(1 + ls/a) at the surface, the diffusion expression for the growth rate of a precipitate equals B·(1/rc − 1/a)/a. -/
theorem growth_rate_in_terms_of_critical_radius (a gs vs ds xs ps Rs Ts rc ls : ℝ) (ha : 0 < a) (hgs : 0 < gs) (hvs : 0 < vs)
    (hds : 0 < ds) (hxs : 0 < xs) (hps : 0 < ps) (hRs : 0 < Rs) (hTs : 0 < Ts) (hrc : 0 < rc)
    (els : ls = 2 * gs * vs / (ps * Rs * Ts)) :
    ds * (xs * (1 + ls / rc) - xs * (1 + ls / a)) / (ps * a) = 2 * gs * vs * ds * xs / (Rs * Ts * ps ^ 2) * (1 / rc - 1 / a) / a := by
  subst els
  ring

/-- The scaled growth function w = (z − 1)/z² − 4z/27 factors into −(4/27)·(z − 3/2)²·(z + 3)/z². -/
theorem scaled_growth_function_factorization (z w : ℝ) (hz : 0 < z) (ew : w = (z - 1) / z ^ 2 - 4 * z / 27) :
    w = (-(4 / 27)) * (z - 3 / 2) ^ 2 * (z + 3) / z ^ 2 := by
  subst ew
  field_simp
  ring

/-- Where w is not zero, (4/9)/w is the sum of the partial fractions −(4/3)/(z + 3), −(5/3)/(z − 3/2) and −(3/2)/(z − 3/2)². -/
theorem partial_fractions_of_inverse_scaled_growth_function (z w : ℝ) (hz : 0 < z) (hne : w ≠ 0) (hne1 : z - 3 / 2 ≠ 0) (hne2 : (z - 3 / 2) ^ 2 ≠ 0)
    (ew : w = (z - 1) / z ^ 2 - 4 * z / 27) :
    4 / 9 / w = (-(4 / 3)) / (z + 3) - 5 / 3 / (z - 3 / 2) - 3 / 2 / (z - 3 / 2) ^ 2 := by
  subst ew
  grind

end CoarseningOfCompoundPrecipitatesInTin
